import Mathlib

/-!
# Shockley–Read–Hall generation and the impurity limit in a depleted layer

Independent impurity centres with one band-gap level E_t, each occupied or empty, generate electron–hole pairs in a semiconductor layer. The premises are a steady state, uniformly distributed centres, Boltzmann statistics in both bands, and capture coefficients and emission rates that keep their equilibrium values in the junction field. In full depletion the carrier densities are set to zero, and every emitted carrier is collected without multiplication.

an and ap are the electron and hole capture coefficients, rn and rp the electron and hole emission rates, ns and ps the free electron and hole densities, and nis the intrinsic density. xs = (E_t − E_i)/kT and us = (E_F − E_i)/kT, with E_i the intrinsic Fermi level, E_F the equilibrium Fermi level and kT the thermal energy. Ws is the layer width, qs the elementary charge and Js the largest allowed generation current density.
-/

open Real

namespace ShockleyReadHallGenerationAndThe

/-- With the equilibrium occupancy f = 1/(1 + exp(xs − us)) and electron density n = nis·exp(us), the detailed-balance expression an·n·(1 − f)/f for the electron emission rate equals an·nis·exp(xs). The Fermi level cancels. -/
theorem electron_emission_rate_from_detailed_balance (an nis xs us : ℝ) (han : 0 < an) (hnis : 0 < nis) :
    an * nis * exp us * (1 - 1 / (1 + exp (xs - us))) / (1 / (1 + exp (xs - us))) = an * nis * exp xs := by
  simp only [Real.exp_add, Real.exp_sub, Real.exp_neg]
  field_simp
  ring

/-- With the equilibrium occupancy f = 1/(1 + exp(xs − us)) and hole density p = nis·exp(−us), the detailed-balance expression ap·p·f/(1 − f) for the hole emission rate equals ap·nis·exp(−xs). The Fermi level cancels. -/
theorem hole_emission_rate_from_detailed_balance (ap nis xs us : ℝ) (hap : 0 < ap) (hnis : 0 < nis)
    (hne : 1 - 1 / (1 + exp (xs - us)) ≠ 0) :
    ap * nis * exp (-us) * (1 / (1 + exp (xs - us))) / (1 - 1 / (1 + exp (xs - us))) = ap * nis * exp (-xs) := by
  simp only [Real.exp_add, Real.exp_sub, Real.exp_neg]
  field_simp
  ring

/-- At the steady-state occupancy f = (an·ns + rp)/(rn + rp + an·ns + ap·ps), electron emission minus electron capture per centre, rn·f − an·ns·(1 − f), equals the Shockley–Read–Hall rate (rn·rp − an·ap·ns·ps)/(rn + rp + an·ns + ap·ps). -/
theorem net_electron_emission_eq_shockley_read_hall_rate (an ap rn rp ns ps : ℝ) (han : 0 < an) (hap : 0 < ap) (hrn : 0 < rn) (hrp : 0 < rp)
    (hns : 0 < ns) (hps : 0 < ps) :
    rn * ((an * ns + rp) / (rn + rp + an * ns + ap * ps)) - an * ns * (1 - (an * ns + rp) / (rn + rp + an * ns + ap * ps)) = (rn * rp - an * ap * ns * ps) / (rn + rp + an * ns + ap * ps) := by
  field_simp
  ring

/-- At the steady-state occupancy f = (an·ns + rp)/(rn + rp + an·ns + ap·ps), hole emission minus hole capture per centre, rp·(1 − f) − ap·ps·f, equals the same Shockley–Read–Hall rate as for electrons. -/
theorem net_hole_emission_eq_shockley_read_hall_rate (an ap rn rp ns ps : ℝ) (han : 0 < an) (hap : 0 < ap) (hrn : 0 < rn) (hrp : 0 < rp)
    (hns : 0 < ns) (hps : 0 < ps) :
    rp * (1 - (an * ns + rp) / (rn + rp + an * ns + ap * ps)) - ap * ps * ((an * ns + rp) / (rn + rp + an * ns + ap * ps)) = (rn * rp - an * ap * ns * ps) / (rn + rp + an * ns + ap * ps) := by
  field_simp
  ring

/-- With both carrier densities set to zero, the Shockley–Read–Hall rate per centre is the reciprocal of the cycle time 1/rn + 1/rp, the sum of the mean waiting times for electron and hole emission. -/
theorem depleted_generation_rate_eq_inverse_cycle_time (an ap rn rp : ℝ) (han : 0 < an) (hap : 0 < ap) (hrn : 0 < rn) (hrp : 0 < rp)
    (hne : rn + rp + an * 0 + ap * 0 ≠ 0) :
    (rn * rp - an * ap * 0 * 0) / (rn + rp + an * 0 + ap * 0) = 1 / (1 / rn + 1 / rp) := by
  field_simp
  ring

/-- With the emission rates e_n = an·nis·exp(xs) and e_p = ap·nis·exp(−xs), the concentration limit Js·(e_n + e_p)/(qs·Ws·e_n·e_p) equals Js·(exp(xs)/ap + exp(−xs)/an)/(qs·nis·Ws). -/
theorem concentration_limit_in_terms_of_level_position (an ap nis Ws Js qs xs : ℝ) (han : 0 < an) (hap : 0 < ap) (hnis : 0 < nis) (hWs : 0 < Ws)
    (hJs : 0 < Js) (hqs : 0 < qs) :
    Js * (an * nis * exp xs + ap * nis * exp (-xs)) / (qs * Ws * (an * nis * exp xs) * (ap * nis * exp (-xs))) = Js * (exp xs / ap + exp (-xs) / an) / (qs * nis * Ws) := by
  simp only [Real.exp_add, Real.exp_sub, Real.exp_neg]
  field_simp

/-- Let G be the Shockley–Read–Hall rate per centre and G₀ = 1/(1/rn + 1/rp) its value without free carriers. Then 1 − G/G₀ = (a + b)/(1 + b), where a = an·ap·ns·ps/(rn·rp) and b = (an·ns + ap·ps)/(rn + rp). -/
theorem relative_reduction_of_generation_by_free_carriers (an ap rn rp ns ps : ℝ) (han : 0 < an) (hap : 0 < ap) (hrn : 0 < rn) (hrp : 0 < rp)
    (hns : 0 < ns) (hps : 0 < ps) :
    1 - (rn * rp - an * ap * ns * ps) / (rn + rp + an * ns + ap * ps) * (1 / rn + 1 / rp) = (an * ap * ns * ps / (rn * rp) + (an * ns + ap * ps) / (rn + rp)) / (1 + (an * ns + ap * ps) / (rn + rp)) := by
  field_simp
  ring

end ShockleyReadHallGenerationAndThe
